import Mathlib

/-!
# Bending moments in a wafer resting on a concentric ring

A wafer of radius R and weight q per area rests on a thin concentric ring of radius xR. It is a uniform, isotropic Kirchhoff plate with Poisson's ratio nu, bending stiffness D and a free rim. Radii are in units of R, bending moments in qR²/16 (positive stretches the lower face), and the upward slope f in qR³/(16D).

m0 is the centre moment, ma the radial moment over the ring, and Fb the function of x whose zero gives the ring of least peak moment (for 1/5≤nu≤1/3). mri and mti are the radial and hoop moments at radius rr inside the ring; uu is the squared radius in the overhang. The hoop curvature at radius s is f/s; Kc is (1−nu)/2 times its rim value. vmean is the area mean of the virtual-work test deflection: −s²/2 for s≤tt, −tt²/2−tt²·log(s/tt) beyond.
-/

open Real

namespace BendingMomentsInAWaferResting

/-- The function Fb = 2(1+3nu) + (1−5nu)x² + 8(1+nu) log x has the derivative [8(1+nu) + 2(1−5nu)x²]/x with respect to the ring radius x. -/
theorem deriv_best_ring_function (x nu : ℝ) (hx : 0 < x) (hnu : 0 < nu) :
    deriv (fun x ↦ 2 * (1 + 3 * nu) + (1 - 5 * nu) * x ^ 2 + 8 * (1 + nu) * log x) x = (8 * (1 + nu) + 2 * (1 - 5 * nu) * x ^ 2) / x := by
  have hder : HasDerivAt (fun x ↦ 2 * (1 + 3 * nu) + (1 - 5 * nu) * x ^ 2 + 8 * (1 + nu) * log x) _ x :=
    ((((hasDerivAt_id' _).fun_pow 2).const_mul (1 - 5 * nu)).const_add (2 * (1 + 3 * nu))).fun_add (((hasDerivAt_id' _).log (by positivity)).const_mul (8 * (1 + nu)))
  rw [hder.deriv]
  field_simp
  ring

/-- With the ring at the rim, x = 1, the function Fb has the value 3 + nu. -/
theorem best_ring_function_at_rim (nu : ℝ) (hnu : 0 < nu) :
    2 * (1 + 3 * nu) + (1 - 5 * nu) * 1 ^ 2 + 8 * (1 + nu) * log 1 = 3 + nu := by
  simp
  ring

/-- With B = (1−nu)(2x²−1)/(1+nu), C = 2x² and A = B + 2 + 4 log x, the inner slope As − s³ and the outer slope Bs + C/s − s³ + 4s log s agree at the ring, s = x. -/
theorem inner_and_outer_slopes_agree_at_ring (x nu : ℝ) (hx : 0 < x) (hnu : 0 < nu) :
    ((1 - nu) * (2 * x ^ 2 - 1) / (1 + nu) + 2 + 4 * log x) * x - x ^ 3 = (1 - nu) * (2 * x ^ 2 - 1) / (1 + nu) * x + 2 * x ^ 2 / x - x ^ 3 + 4 * x * log x := by
  field_simp
  ring

/-- The radial moment of the inner zone, evaluated at the ring, is m0 − (3+nu)x² and equals ma = (1+3nu)(1−x²) + 4(1+nu) log x. -/
theorem inner_radial_moment_at_ring (x nu ma : ℝ) (hx : 0 < x) (hnu : 0 < nu)
    (ema : ma = (1 + 3 * nu) * (1 - x ^ 2) + 4 * (1 + nu) * log x) :
    3 + nu - 2 * (1 - nu) * (1 - x ^ 2) + 4 * (1 + nu) * log x - (3 + nu) * x ^ 2 = ma := by
  subst ema
  ring

/-- The centre moment and the radial moment over the ring add up to Fb. -/
theorem centre_plus_ring_moment_eq_best_ring_function (x nu Fb m0 ma : ℝ) (hx : 0 < x) (hnu : 0 < nu)
    (eFb : Fb = 2 * (1 + 3 * nu) + (1 - 5 * nu) * x ^ 2 + 8 * (1 + nu) * log x)
    (em0 : m0 = 3 + nu - 2 * (1 - nu) * (1 - x ^ 2) + 4 * (1 + nu) * log x)
    (ema : ma = (1 + 3 * nu) * (1 - x ^ 2) + 4 * (1 + nu) * log x) :
    m0 + ma = Fb := by
  subst ema em0 eFb
  ring

/-- The overhang expression for the hoop curvature at radius tt, k = Kc + 4 log tt − tt² + 2x²/tt², satisfies the virtual-work equation 2tt²(k − Kc) = 8(vmean + x²/2), where vmean = tt² log tt − tt⁴/4. -/
theorem overhang_hoop_curvature_satisfies_virtual_work (x tt nu Kc vmean : ℝ) (hx : 0 < x) (htt : 0 < tt) (hnu : 0 < nu)
    (eKc : Kc = (1 - nu) * (2 * x ^ 2 - 1) / (1 + nu))
    (evmean : vmean = tt ^ 2 * log tt - tt ^ 4 / 4) :
    2 * tt ^ 2 * ((1 - nu) * (2 * x ^ 2 - 1) / (1 + nu) + 4 * log tt - tt ^ 2 + 2 * x ^ 2 / tt ^ 2 - Kc) = 8 * (vmean + x ^ 2 / 2) := by
  subst evmean eKc
  field_simp
  ring

/-- In terms of the squared ring radius x², the centre moment is 1 + 3nu + 2(1−nu)x² + 2(1+nu) log(x²). -/
theorem centre_moment_in_squared_ring_radius (x nu m0 : ℝ) (hx : 0 < x) (hnu : 0 < nu)
    (em0 : m0 = 3 + nu - 2 * (1 - nu) * (1 - x ^ 2) + 4 * (1 + nu) * log x) :
    m0 = 1 + 3 * nu + 2 * (1 - nu) * x ^ 2 + 2 * (1 + nu) * log (x ^ 2) := by
  subst em0
  simp
  ring

/-- At radius rr inside the ring, the hoop moment minus the radial moment is 2(1−nu)rr². -/
theorem hoop_minus_radial_moment_inside_ring (rr x nu m0 mri mti : ℝ) (hrr : 0 < rr) (hx : 0 < x) (hnu : 0 < nu)
    (em0 : m0 = 3 + nu - 2 * (1 - nu) * (1 - x ^ 2) + 4 * (1 + nu) * log x)
    (emri : mri = m0 - (3 + nu) * rr ^ 2) (emti : mti = m0 - (1 + 3 * nu) * rr ^ 2) :
    mti - mri = 2 * (1 - nu) * rr ^ 2 := by
  subst emti emri em0
  ring

/-- The radial moment of the overhang, evaluated at the ring, equals ma, the value reached from the inner zone. -/
theorem overhang_radial_moment_at_ring (x nu ma : ℝ) (hx : 0 < x) (hnu : 0 < nu)
    (ema : ma = (1 + 3 * nu) * (1 - x ^ 2) + 4 * (1 + nu) * log x) :
    (3 + nu) * (1 - x ^ 2) - 2 * (1 - nu) * x ^ 2 * (1 / x ^ 2 - 1) + 4 * (1 + nu) * log x = ma := by
  subst ema
  field_simp
  ring

/-- The expression obtained from the overhang's radial moment by replacing 1/uu − 1 with 1 − uu and log uu with uu − 1 factorises as (1−nu)(1−uu)(1−2x²). -/
theorem overhang_radial_moment_bound_factorises (x uu nu : ℝ) (hx : 0 < x) (huu : 0 < uu) (hnu : 0 < nu) :
    (3 + nu) * (1 - uu) - 2 * (1 - nu) * x ^ 2 * (1 - uu) + 2 * (1 + nu) * (uu - 1) = (1 - nu) * (1 - uu) * (1 - 2 * x ^ 2) := by
  ring

end BendingMomentsInAWaferResting
